import Mathlib

/-!
# Surface and curvature energy of drops and voids in a metal

A metal of uniform density has a sharp surface with energy per area s + (g/2)κ. Here s is the energy per area of a flat surface, g is an energy per length, and κ is the mean of the two principal curvatures, half the divergence of the unit normal pointing out of the metal. This form is used down to atomic size, and the bulk energy per electron is the same in all configurations.

In the two divergence theorems, r is the distance from the centre of the sphere. In the energy ratio, r is the radius of a sphere with the volume per atom; a separate atom is a drop of this radius and a vacancy a void of this radius. In the last theorem, x is the cube root of the number of vacancies merging into one spherical void, and qq stands for g/(2sr).
-/

open Real

namespace SurfaceAndCurvatureEnergyOfDrops

/-- At distance r from the centre, the radial formula for the divergence gives 2/r for the unit vector pointing outward, which is the normal of a spherical drop. -/
theorem divergence_of_outward_radial_unit_vector (r : ℝ) (hr : 0 < r) :
    deriv (fun r ↦ r ^ 2) r / r ^ 2 = 2 / r := by
  have hder : HasDerivAt (fun r ↦ r ^ 2) _ r :=
    (hasDerivAt_id' _).fun_pow 2
  rw [hder.deriv]
  field_simp
  ring

/-- At distance r from the centre, the radial formula for the divergence gives −2/r for the unit vector pointing inward, which is the normal at the wall of a spherical void. -/
theorem divergence_of_inward_radial_unit_vector (r : ℝ) (hr : 0 < r) :
    deriv (fun r ↦ -r ^ 2) r / r ^ 2 = (-2) / r := by
  have hder : HasDerivAt (fun r ↦ -r ^ 2) _ r :=
    ((hasDerivAt_id' _).fun_pow 2).fun_neg
  rw [hder.deriv]
  field_simp
  ring

/-- The ratio of the vacancy energy 4πr²s − 2πrg to the cohesive energy per atom 4πr²s + 2πrg equals (1 − q)/(1 + q) with q = g/(2sr). -/
theorem vacancy_to_cohesive_energy_ratio (r s g : ℝ) (hr : 0 < r) (hs : 0 < s) (hg : 0 < g) :
    (4 * π * r ^ 2 * s - 2 * π * r * g) / (4 * π * r ^ 2 * s + 2 * π * r * g) = (1 - g / (2 * s * r)) / (1 + g / (2 * s * r)) := by
  field_simp
  ring

/-- The energy released when x³ separate vacancies merge into one void, in units of 4πr²s, factors into x(x − 1)(x − qq(x + 1)). -/
theorem vacancy_merging_energy_factorization (x qq : ℝ) (hx : 0 < x) (hqq : 0 < qq) :
    x ^ 3 * (1 - qq) - x ^ 2 + qq * x = x * (x - 1) * (x - qq * (x + 1)) := by
  ring

end SurfaceAndCurvatureEnergyOfDrops
